import Mathlib

/-!
# Recursion coefficients for band edges, an interior singularity and a gap

In the recursion method, a density of states defines monic orthogonal polynomials through pₙ₊₁ = (E−aₙ)pₙ−bₙ²pₙ₋₁. The closed forms below are taken as given.

For the scaled band (1−E)^al·(1+E)^be, put sg = al+be, ta = be−al, Nn = 2n+sg; an is aₙ, and cn is the coefficient of Eⁿ⁻¹ in pₙ.

Folding the even density |E|^nu·√(1−E²) by E² = (1+z)/2 gives that band in z, with al = 1/2, be = (nu−1)/2 and coefficients âₖ, b̂ₖ. An even density has recursion coefficients Aₖ, Bₖ in the variable E²; for this one, Afold is Aₖ and Bfold is the square Bₖ².

For two symmetric bands Ds < |E| < Ws, Ds is half the gap and Ws the outer edge; x is the variable of the limiting characteristic polynomial of Qₖ₊₁ = AₖQₖ−Bₖ²Qₖ₋₁, where Qₖ = (−1)ᵏp₂ₖ(0).
-/

open Real

namespace RecursionCoefficientsForBandEdgesAn

/-- For positive edge exponents al, be and positive n, with cₙ = −ta·n/Nn, the difference cₙ − cₙ₊₁ equals the diagonal recursion coefficient aₙ = (be² − al²)/(Nn(Nn+2)). -/
theorem diagonal_coefficient_eq_difference_of_subleading_coefficients (al be n sg Nn an ta cn : ℝ) (hal : 0 < al) (hbe : 0 < be) (hn : 0 < n)
    (esg : sg = al + be) (eNn : Nn = 2 * n + sg)
    (ean : an = (be ^ 2 - al ^ 2) / (Nn * (Nn + 2))) (eta : ta = be - al)
    (ecn : cn = (-ta) * n / Nn) :
    cn - (-(be - al)) * (n + 1) / (2 * (n + 1) + (al + be)) = an := by
  subst ecn eta ean eNn esg
  field_simp
  ring

/-- For positive nu and k, with âₖ taken at the edge exponents 1/2 and (nu−1)/2, the folded coefficient (1+âₖ)/2 equals Aₖ = 1/2 + nu(nu−2)/(2(4k+nu)(4k+nu+4)). -/
theorem folded_diagonal_coefficient_closed_form (nu k Afold : ℝ) (hnu : 0 < nu) (hk : 0 < k)
    (hne : (2 * k + (1 / 2 + (nu - 1) / 2)) * (2 * k + (1 / 2 + (nu - 1) / 2) + 2) ≠ 0)
    (eAfold : Afold = 1 / 2 + nu * (nu - 2) / (2 * (4 * k + nu) * (4 * k + nu + 4))) :
    (1 + (((nu - 1) / 2) ^ 2 - (1 / 2) ^ 2) / ((2 * k + (1 / 2 + (nu - 1) / 2)) * (2 * k + (1 / 2 + (nu - 1) / 2) + 2))) / 2 = Afold := by
  subst eAfold
  grind

/-- For positive nu and k and nonzero denominators, one quarter of b̂ₖ² = (Nn²−sg²)(Nn²−ta²)/(4Nn²(Nn²−1)), taken at n = k and the edge exponents 1/2 and (nu−1)/2, equals Bₖ² = 2k(2k+1)(2k+nu−1)(2k+nu)/((4k+nu−2)(4k+nu)²(4k+nu+2)). -/
theorem folded_off_diagonal_coefficient_squared_closed_form (nu k Bfold : ℝ) (hnu : 0 < nu) (hk : 0 < k)
    (hne : (4 * k + nu - 2) * (4 * k + nu) ^ 2 * (4 * k + nu + 2) ≠ 0)
    (hne1 : 4 * (2 * k + (1 / 2 + (nu - 1) / 2)) ^ 2 * ((2 * k + (1 / 2 + (nu - 1) / 2)) ^ 2 - 1) ≠ 0)
    (eBfold : Bfold = 2 * k * (2 * k + 1) * (2 * k + nu - 1) * (2 * k + nu) / ((4 * k + nu - 2) * (4 * k + nu) ^ 2 * (4 * k + nu + 2))) :
    ((2 * k + (1 / 2 + (nu - 1) / 2)) ^ 2 - (1 / 2 + (nu - 1) / 2) ^ 2) * ((2 * k + (1 / 2 + (nu - 1) / 2)) ^ 2 - ((nu - 1) / 2 - 1 / 2) ^ 2) / (4 * (2 * k + (1 / 2 + (nu - 1) / 2)) ^ 2 * ((2 * k + (1 / 2 + (nu - 1) / 2)) ^ 2 - 1)) / 4 = Bfold := by
  subst eBfold
  grind

/-- Take bₙ² = n(n+1)/((2n+nu)(2n+nu+2)) at n = 2k and bₙ² = (n+nu)(n+nu+1)/((2n+nu)(2n+nu+2)) at n = 2k+1. For positive nu and k these satisfy the folding relation b₂ₖ² + b₂ₖ₊₁² = Aₖ. -/
theorem even_and_odd_squared_coefficients_sum_to_folded_diagonal (nu k Afold : ℝ) (hnu : 0 < nu) (hk : 0 < k)
    (eAfold : Afold = 1 / 2 + nu * (nu - 2) / (2 * (4 * k + nu) * (4 * k + nu + 4))) :
    2 * k * (2 * k + 1) / ((2 * (2 * k) + nu) * (2 * (2 * k) + nu + 2)) + (2 * k + 1 + nu) * (2 * k + 1 + nu + 1) / ((2 * (2 * k + 1) + nu) * (2 * (2 * k + 1) + nu + 2)) = Afold := by
  subst eAfold
  field_simp
  ring

/-- For positive nu, the odd-index formula for bₙ² at n = 1 reduces to (nu+1)/(nu+4), the value of the folded coefficient A₀. -/
theorem first_squared_coefficient_eq_first_folded_diagonal (nu : ℝ) (hnu : 0 < nu) :
    (1 + nu) * (1 + nu + 1) / ((2 * 1 + nu) * (2 * 1 + nu + 2)) = (nu + 1) / (nu + 4) := by
  field_simp
  ring

/-- For positive x, Ws and Ds, the characteristic polynomial x² − Cx + R²/4 of the two bands, with C = (Ws²+Ds²)/2 and R = (Ws²−Ds²)/2, factorises as (x − (Ws+Ds)²/4)(x − (Ws−Ds)²/4). -/
theorem gap_characteristic_polynomial_factorises (x Ws Ds : ℝ) (hx : 0 < x) (hWs : 0 < Ws) (hDs : 0 < Ds) :
    (x - (Ws + Ds) ^ 2 / 4) * (x - (Ws - Ds) ^ 2 / 4) = x ^ 2 - (Ws ^ 2 + Ds ^ 2) / 2 * x + ((Ws ^ 2 - Ds ^ 2) / 2) ^ 2 / 4 := by
  ring

end RecursionCoefficientsForBandEdgesAn
